import Mathlib

/-!
# Two-site polaron: lattice energies and barrier slopes

One extra electron is shared by two equivalent Ti sites in an oxide, with a classical lattice and the electron in its lower adiabatic state. A site with distortion q has elastic energy kk·q²/2 and, when occupied, electronic energy −aa·q; its vibrating mass is mm. The sum of the two distortions is held at aa/kk, so they are aa(1 + u)/(2kk) on the first site and aa(1 − u)/(2kk) on the second, where u is dimensionless and vel is its time derivative. The electron's population is nn on the first site and 1 − nn on the second. P is the polaron binding energy, equal to aa²/(2kk), and x is the magnitude of the transfer integral. For x < P, the energy sheet has two wells, separated by the barrier (P − x)²/(2P).
-/

open Real

namespace TwoSitePolaronLatticeEnergiesAnd

/-- The elastic energy of both sites plus the electron's site energy, without the transfer term, equals the polaron binding energy aa²/(2kk) times −1/2 + u²/2 − u(2nn − 1). Here 2nn − 1 is the population difference between the first and second sites. -/
theorem elastic_plus_site_energy_at_fixed_distortion_sum (u kk aa nn : ℝ) (hu : 0 < u) (hkk : 0 < kk) (haa : 0 < aa) (hnn : 0 < nn) :
    kk / 2 * ((aa * (1 + u) / (2 * kk)) ^ 2 + (aa * (1 - u) / (2 * kk)) ^ 2) - aa * (nn * aa * (1 + u) / (2 * kk) + (1 - nn) * aa * (1 - u) / (2 * kk)) = aa ^ 2 / (2 * kk) * ((-1) / 2 + u ^ 2 / 2 - u * (2 * nn - 1)) := by
  field_simp
  ring

/-- The kinetic energy of the two sites equals the polaron binding energy aa²/(2kk) times vel², divided by twice the squared bare angular frequency kk/mm. -/
theorem kinetic_energy_at_fixed_distortion_sum (kk aa mm vel : ℝ) (hkk : 0 < kk) (haa : 0 < aa) (hmm : 0 < mm) (hvel : 0 < vel) :
    mm / 2 * ((aa * vel / (2 * kk)) ^ 2 + (aa * vel / (2 * kk)) ^ 2) = aa ^ 2 / (2 * kk) * vel ^ 2 / (2 * kk / mm) := by
  field_simp
  ring

/-- The derivative of the barrier expression (P − x)²/(2P) with respect to the magnitude x of the transfer integral, at fixed polaron binding energy P, is −(1 − x/P). -/
theorem deriv_barrier_wrt_transfer_magnitude (P x : ℝ) (hP : 0 < P) (hx : 0 < x) :
    deriv (fun x ↦ (P - x) ^ 2 / (2 * P)) x = -(1 - x / P) := by
  have hder : HasDerivAt (fun x ↦ (P - x) ^ 2 / (2 * P)) _ x :=
    (((hasDerivAt_id' _).const_sub P).fun_pow 2).div_const (2 * P)
  rw [hder.deriv]
  field_simp
  ring

/-- The derivative of the barrier expression (P − x)²/(2P) with respect to the polaron binding energy P, at fixed magnitude x of the transfer integral, is (1 − x²/P²)/2. -/
theorem deriv_barrier_wrt_polaron_binding_energy (P x : ℝ) (hP : 0 < P) (hx : 0 < x) :
    deriv (fun P ↦ (P - x) ^ 2 / (2 * P)) P = (1 - x ^ 2 / P ^ 2) / 2 := by
  have hder : HasDerivAt (fun P ↦ (P - x) ^ 2 / (2 * P)) _ P :=
    (((hasDerivAt_id' _).sub_const x).fun_pow 2).fun_div ((hasDerivAt_id' _).const_mul 2) (by positivity)
  rw [hder.deriv]
  field_simp
  ring

end TwoSitePolaronLatticeEnergiesAnd
